import Mathlib

/-!
# Effective-range and p-wave energy of a dilute Fermi gas from two plane-wave modes

A dilute zero-temperature Fermi gas has nu equally populated components, particle mass ms, Fermi wave number kf, density per component rho = kf³/(6π²) and Fermi energy Ef = hb²kf²/(2ms), with hb = ħ. The s-wave scattering length is aa, the effective range rr, the p-wave scattering length ap (k³cot δ₁ → −3/ap³). The interaction between relative wave vectors k, k′ is G0 + Gs(k²+k′²)/2 + Gp·k·k′, where G0 = 4π·hb²aa/ms, Gs = 2π·hb²aa²rr/ms, Gp = 4π·hb²ap³/ms. The effective-range and p-wave correction to the energy per particle is Ds = Ef[(nu−1)kf³aa²rr/(10π) + (nu+1)(kf·ap)³/(5π)].

A model with two filled modes ±q, q² = 3kf²/5, in volume 2/rho matches the gas's density and kinetic energy per particle. Its effective-range and p-wave energies are As = Gs·q²·rho/2 and Bs = Gp·q²·rho/2.

The variables aa, rr, ap are assumed positive wherever they occur; the weak-potential theorem replaces rr by a negative expression.
-/

open Real

namespace EffectiveRangeAndPWaveEnergy

/-- The model's s-wave energy G0·rho/2, the coupling G0 divided by the volume, equals 2Ef·kf·aa/(3π). -/
theorem model_s_wave_energy_in_fermi_units (aa kf ms hb Ef G0 rho : ℝ) (haa : 0 < aa) (hkf : 0 < kf) (hms : 0 < ms) (hhb : 0 < hb)
    (eEf : Ef = hb ^ 2 * kf ^ 2 / (2 * ms)) (eG0 : G0 = 4 * π * hb ^ 2 * aa / ms)
    (erho : rho = kf ^ 3 / (6 * π ^ 2)) :
    G0 * rho / 2 = 2 * Ef * kf * aa / (3 * π) := by
  subst erho eG0 eEf
  field_simp
  ring

/-- The model's effective-range energy As equals Ef·kf³aa²rr/(5π). -/
theorem model_effective_range_energy_in_fermi_units (aa rr kf ms hb Gs rho As Ef : ℝ) (haa : 0 < aa) (hrr : 0 < rr) (hkf : 0 < kf)
    (hms : 0 < ms) (hhb : 0 < hb) (eGs : Gs = 2 * π * hb ^ 2 * aa ^ 2 * rr / ms)
    (erho : rho = kf ^ 3 / (6 * π ^ 2)) (eAs : As = Gs * (3 * kf ^ 2 / 5) * rho / 2)
    (eEf : Ef = hb ^ 2 * kf ^ 2 / (2 * ms)) :
    As = Ef * kf ^ 3 * aa ^ 2 * rr / (5 * π) := by
  subst eEf eAs erho eGs
  field_simp
  ring

/-- The model's p-wave energy Bs equals 2Ef(kf·ap)³/(5π). -/
theorem model_p_wave_energy_in_fermi_units (ap kf ms hb Gp rho Bs Ef : ℝ) (hap : 0 < ap) (hkf : 0 < kf) (hms : 0 < ms)
    (hhb : 0 < hb) (eGp : Gp = 4 * π * hb ^ 2 * ap ^ 3 / ms)
    (erho : rho = kf ^ 3 / (6 * π ^ 2)) (eBs : Bs = Gp * (3 * kf ^ 2 / 5) * rho / 2)
    (eEf : Ef = hb ^ 2 * kf ^ 2 / (2 * ms)) :
    Bs = 2 * Ef * (kf * ap) ^ 3 / (5 * π) := by
  subst eEf eBs erho eGp
  field_simp
  ring

/-- The combination (nu − 1)As/2 + (nu + 1)Bs/2 of the model's energies equals the correction Ds to the energy per particle of the gas. -/
theorem weighted_model_energies_equal_gas_correction (aa rr ap kf ms hb nu Gs rho As Gp Bs Ef Ds : ℝ) (haa : 0 < aa) (hrr : 0 < rr)
    (hap : 0 < ap) (hkf : 0 < kf) (hms : 0 < ms) (hhb : 0 < hb) (hnu : 0 < nu)
    (eGs : Gs = 2 * π * hb ^ 2 * aa ^ 2 * rr / ms) (erho : rho = kf ^ 3 / (6 * π ^ 2))
    (eAs : As = Gs * (3 * kf ^ 2 / 5) * rho / 2) (eGp : Gp = 4 * π * hb ^ 2 * ap ^ 3 / ms)
    (eBs : Bs = Gp * (3 * kf ^ 2 / 5) * rho / 2) (eEf : Ef = hb ^ 2 * kf ^ 2 / (2 * ms))
    (eDs : Ds = Ef * ((nu - 1) * kf ^ 3 * aa ^ 2 * rr / (10 * π) + (nu + 1) * (kf * ap) ^ 3 / (5 * π))) :
    (nu - 1) * As / 2 + (nu + 1) * Bs / 2 = Ds := by
  subst eDs eEf eBs eGp eAs erho eGs
  field_simp
  ring

/-- With q² = 3kf²/5, the model's value q⁴/2 for the mean fourth power of the relative wave number is 7/5 times the Fermi-sphere value 9kf⁴/70. The expressions for the two means are taken as given. -/
theorem model_fourth_moment_is_seven_fifths_of_sphere_value (kf : ℝ) (hkf : 0 < kf) :
    (3 * kf ^ 2 / 5) ^ 2 / 2 = 7 / 5 * 9 * kf ^ 4 / 70 := by
  ring

/-- For positive aa and ap, insert in place of rr the negative effective range −2ap³/aa², the relation for a weak local potential at first order. The formula for Ds then equals 3Gp·rho·kf²/10, whatever the number of components nu. -/
theorem weak_potential_correction_independent_of_component_number (aa ap kf ms hb nu Gp rho : ℝ) (haa : 0 < aa) (hap : 0 < ap) (hkf : 0 < kf)
    (hms : 0 < ms) (hhb : 0 < hb) (hnu : 0 < nu) (eGp : Gp = 4 * π * hb ^ 2 * ap ^ 3 / ms)
    (erho : rho = kf ^ 3 / (6 * π ^ 2)) :
    hb ^ 2 * kf ^ 2 / (2 * ms) * ((nu - 1) * kf ^ 3 * aa ^ 2 * ((-2) * ap ^ 3 / aa ^ 2) / (10 * π) + (nu + 1) * (kf * ap) ^ 3 / (5 * π)) = rho * kf ^ 2 * 3 * Gp / 10 := by
  subst erho eGp
  field_simp
  ring

/-- With the hard-sphere values rr = 2aa/3 and ap = aa, the formula for Ds equals Ef(kf·aa)³(4nu + 2)/(15π). -/
theorem correction_for_hard_sphere_lengths (aa kf ms hb nu Ef : ℝ) (haa : 0 < aa) (hkf : 0 < kf) (hms : 0 < ms) (hhb : 0 < hb)
    (hnu : 0 < nu) (eEf : Ef = hb ^ 2 * kf ^ 2 / (2 * ms)) :
    hb ^ 2 * kf ^ 2 / (2 * ms) * ((nu - 1) * kf ^ 3 * aa ^ 2 * (2 * aa / 3) / (10 * π) + (nu + 1) * (kf * aa) ^ 3 / (5 * π)) = Ef * (kf * aa) ^ 3 * (4 * nu + 2) / (15 * π) := by
  subst eEf
  ring

/-- At the same kf, mass and lengths aa, rr and ap, the formula for Ds with two components minus 3/2 times the formula with one component equals As/2. -/
theorem two_and_one_component_corrections_isolate_effective_range_term (aa rr ap kf ms hb Gs rho As : ℝ) (haa : 0 < aa) (hrr : 0 < rr) (hap : 0 < ap)
    (hkf : 0 < kf) (hms : 0 < ms) (hhb : 0 < hb)
    (eGs : Gs = 2 * π * hb ^ 2 * aa ^ 2 * rr / ms) (erho : rho = kf ^ 3 / (6 * π ^ 2))
    (eAs : As = Gs * (3 * kf ^ 2 / 5) * rho / 2) :
    hb ^ 2 * kf ^ 2 / (2 * ms) * ((2 - 1) * kf ^ 3 * aa ^ 2 * rr / (10 * π) + (2 + 1) * (kf * ap) ^ 3 / (5 * π)) - 3 / 2 * (hb ^ 2 * kf ^ 2 / (2 * ms) * ((1 - 1) * kf ^ 3 * aa ^ 2 * rr / (10 * π) + (1 + 1) * (kf * ap) ^ 3 / (5 * π))) = As / 2 := by
  subst eAs erho eGs
  field_simp
  ring

end EffectiveRangeAndPWaveEnergy
